import Mathlib

/-!
# Work of separation and model wetting potential for a liquid on its own wetting layer

A liquid covers a flat, rigid substrate with a thin layer of thickness h₀ and gathers its remaining material into large islands. The surface tension of the liquid is g, the interface between thick film and substrate has the energy per area gfs, and th is the contact angle of the islands, measured through the liquid. A flat film of thickness h has the free energy per area gfs + g + P(h), where the wetting potential P tends to zero for thick films. The contact angle relation P(h₀) = g (cos th − 1) is taken as a premise. A model potential is P = e1 (exp(−2y) − 2 exp(−y)), with the depth e1 > 0 and the reduced height y = (h − h₀)/w, where w is the decay length.
-/

open Real

namespace WorkOfSeparationAndModelWetting

/-- The energy per area of the layer-covered substrate plus that of a free liquid surface, minus that of the interface between thick film and substrate, equals g (1 + cos th). -/
theorem work_of_separation_eq_surface_tension_mul_one_add_cos (g gfs th : ℝ) (hg : 0 < g) (hgfs : 0 < gfs) (hth : 0 < th) :
    gfs + g + g * (cos th - 1) + g - gfs = g * (1 + cos th) := by
  ring

/-- The derivative of the model wetting potential with respect to the reduced height y is zero at y = 0, the thickness of the layer. -/
theorem model_potential_stationary_at_layer_thickness (e1 : ℝ) (he1 : 0 < e1) :
    deriv (fun y ↦ e1 * (exp ((-2) * y) - 2 * exp (-y))) 0 = 0 := by
  have hder : HasDerivAt (fun y ↦ e1 * (exp ((-2) * y) - 2 * exp (-y))) _ 0 :=
    (((hasDerivAt_id' _).const_mul (-2)).exp.fun_sub ((hasDerivAt_id' _).fun_neg.exp.const_mul 2)).const_mul e1
  rw [hder.deriv]
  ring

end WorkOfSeparationAndModelWetting
